import Mathlib

/-!
# Resistance of a narrow copper line with fluctuating width

A Cu line of constant height h has mean width ww and local width W = ww·(1 + x), so x is the relative deviation of the width from its mean. The fluctuations are slow, so the line is treated as slices in series. The local resistivity is assumed to be ρ₀(1 + cc/W), with constant ρ₀ and constant size-effect length cc. A slice then has resistance per length r(W) = (ρ₀/h)(1/W + cc/W²). The length average of r(W)/r(ww), minus 1, is the fractional extra resistance over a smooth line of width ww. The theorems concern this ratio for a single slice and its expansion in x, with quadratic coefficient K = (ww + 3·cc)/(ww + cc) and remainder x⁴·g(x), where g(x) = ((ww + 4·cc)/(1 + x) + cc/(1 + x)²)/(ww + cc). They assume ww > 0, cc > 0 and x > 0 (a slice wider than the mean).
-/

open Real

namespace ResistanceOfANarrowCopperLine

/-- For x > 0, the resistance per length of a slice of width ww·(1 + x), divided by that of the smooth line, equals (ww/(1 + x) + cc/(1 + x)²)/(ww + cc). -/
theorem slice_resistance_ratio (ww cc x : ℝ) (hww : 0 < ww) (hcc : 0 < cc) (hx : 0 < x) :
    (1 / (ww * (1 + x)) + cc / (ww * (1 + x)) ^ 2) / (1 / ww + cc / ww ^ 2) = (ww / (1 + x) + cc / (1 + x) ^ 2) / (ww + cc) := by
  field_simp

/-- For x > 0, the cross-section factor 1/(1 + x) equals 1 − x + x² − x³ plus the exact remainder x⁴/(1 + x). -/
theorem inverse_width_expansion_with_remainder (x : ℝ) (hx : 0 < x) :
    1 / (1 + x) = 1 - x + x ^ 2 - x ^ 3 + x ^ 4 / (1 + x) := by
  field_simp
  ring

/-- For x > 0, the factor 1/(1 + x)² of the size-effect term equals 1 − 2x + 3x² − 4x³ plus the exact remainder x⁴·(4/(1 + x) + 1/(1 + x)²). -/
theorem inverse_square_width_expansion_with_remainder (x : ℝ) (hx : 0 < x) :
    1 / (1 + x) ^ 2 = 1 - 2 * x + 3 * x ^ 2 - 4 * x ^ 3 + x ^ 4 * (4 / (1 + x) + 1 / (1 + x) ^ 2) := by
  field_simp
  ring

/-- For x > 0, the ratio r(W)/r(ww) equals a cubic polynomial in x plus the exact remainder x⁴·g(x). The constant term is 1, and the coefficients of x, x² and x³ are −(ww + 2·cc)/(ww + cc), K and −(ww + 4·cc)/(ww + cc). -/
theorem resistance_ratio_expansion_with_remainder (ww cc x : ℝ) (hww : 0 < ww) (hcc : 0 < cc) (hx : 0 < x) :
    (ww / (1 + x) + cc / (1 + x) ^ 2) / (ww + cc) = 1 - (ww + 2 * cc) / (ww + cc) * x + (ww + 3 * cc) / (ww + cc) * x ^ 2 - (ww + 4 * cc) / (ww + cc) * x ^ 3 + x ^ 4 * ((ww + 4 * cc) / (1 + x) + cc / (1 + x) ^ 2) / (ww + cc) := by
  field_simp
  ring

/-- The quadratic coefficient K equals 1 plus twice cc/(ww + cc), the share of the smooth line's resistivity that comes from the size effect. -/
theorem quadratic_coefficient_eq_one_add_twice_size_effect_share (ww cc : ℝ) (hww : 0 < ww) (hcc : 0 < cc) :
    (ww + 3 * cc) / (ww + cc) = 1 + 2 * cc / (ww + cc) := by
  field_simp
  ring

/-- For x > 0, the derivative of the remainder factor g with respect to x is −((ww + 4·cc)/(1 + x)² + 2·cc/(1 + x)³)/(ww + cc). -/
theorem remainder_factor_derivative (ww cc x : ℝ) (hww : 0 < ww) (hcc : 0 < cc) (hx : 0 < x) :
    deriv (fun x ↦ ((ww + 4 * cc) / (1 + x) + cc / (1 + x) ^ 2) / (ww + cc)) x = (-((ww + 4 * cc) / (1 + x) ^ 2 + 2 * cc / (1 + x) ^ 3)) / (ww + cc) := by
  have hder : HasDerivAt (fun x ↦ ((ww + 4 * cc) / (1 + x) + cc / (1 + x) ^ 2) / (ww + cc)) _ x :=
    (((hasDerivAt_const _ (ww + 4 * cc)).fun_div ((hasDerivAt_id' _).const_add 1) (by positivity)).fun_add ((hasDerivAt_const _ cc).fun_div (((hasDerivAt_id' _).const_add 1).fun_pow 2) (by positivity))).div_const (ww + cc)
  rw [hder.deriv]
  field_simp
  ring

end ResistanceOfANarrowCopperLine
